import Mathlib

/-!
# Electric field of a dipole and a quadrupole in a model H₂O molecule

H₂O is modelled as a rigid, neutral charge distribution with twofold axis z, mirror planes xz and yz, dipole μ and traceless quadrupole Θ_ab = ½Σq(3x_a x_b − |x|²δ_ab), summed over charges q at positions x. Write Θ = Θ_zz and Δ = Θ_xx − Θ_yy; higher moments are set to zero. The field is −∇V, with the potential outside the charges taken as

V = ms·cos(th)/r² + qs·(3cos²(th) − 1)/(2r³) + ds·sin²(th)·cos(2ph)/(2r³).

Here r is the distance from the origin on the axis, th the polar angle from the dipole direction, and ph the azimuth from the x axis. With k = 1/(4πε₀), the coefficients are ms = kμ, qs = kΘ and ds = kΔ. Frad and Fpol are the radial and polar field components for Δ = 0. The distance, angles and coefficients are assumed positive.
-/

open Real

namespace ElectricFieldOfADipoleAnd

/-- For Δ = 0, the radial field Frad = −∂V/∂r equals 2·ms·cos(th)/r³ + 3·qs·(3cos²(th) − 1)/(2r⁴). -/
theorem radial_field_of_dipole_and_linear_quadrupole (r ms qs th Frad : ℝ) (hr : 0 < r) (hms : 0 < ms) (hqs : 0 < qs) (hth : 0 < th)
    (eFrad : Frad = -deriv (fun r ↦ ms * cos th / r ^ 2 + qs * (3 * (cos th) ^ 2 - 1) / (2 * r ^ 3)) r) :
    Frad = 2 * ms * cos th / r ^ 3 + 3 * qs * (3 * (cos th) ^ 2 - 1) / (2 * r ^ 4) := by
  subst eFrad
  have hder : HasDerivAt (fun r ↦ ms * cos th / r ^ 2 + qs * (3 * (cos th) ^ 2 - 1) / (2 * r ^ 3)) _ r :=
    ((hasDerivAt_const _ (ms * cos th)).fun_div ((hasDerivAt_id' _).fun_pow 2) (by positivity)).fun_add ((hasDerivAt_const _ (qs * (3 * (cos th) ^ 2 - 1))).fun_div (((hasDerivAt_id' _).fun_pow 3).const_mul 2) (by positivity))
  rw [hder.deriv]
  field_simp
  ring

/-- For Δ = 0, the polar field Fpol = −(1/r)·∂V/∂th equals ms·sin(th)/r³ + 3·qs·sin(th)·cos(th)/r⁴. -/
theorem polar_field_of_dipole_and_linear_quadrupole (r ms qs th Fpol : ℝ) (hr : 0 < r) (hms : 0 < ms) (hqs : 0 < qs) (hth : 0 < th)
    (eFpol : Fpol = (-deriv (fun th ↦ ms * cos th / r ^ 2 + qs * (3 * (cos th) ^ 2 - 1) / (2 * r ^ 3)) th) / r) :
    Fpol = ms * sin th / r ^ 3 + 3 * qs * sin th * cos th / r ^ 4 := by
  subst eFpol
  have hder : HasDerivAt (fun th ↦ ms * cos th / r ^ 2 + qs * (3 * (cos th) ^ 2 - 1) / (2 * r ^ 3)) _ th :=
    (((hasDerivAt_id' _).cos.const_mul ms).div_const (r ^ 2)).fun_add ((((((hasDerivAt_id' _).cos.fun_pow 2).const_mul 3).sub_const 1).const_mul qs).div_const (2 * r ^ 3))
  rw [hder.deriv]
  ring

/-- The Δ term of the potential contributes (3/2)·ds·sin²(th)·cos(2ph)/r⁴ to the radial field −∂V/∂r. -/
theorem radial_field_of_nonlinear_quadrupole_term (r ds th ph : ℝ) (hr : 0 < r) (hds : 0 < ds) (hth : 0 < th) (hph : 0 < ph) :
    -deriv (fun r ↦ ds * (sin th) ^ 2 * cos (2 * ph) / (2 * r ^ 3)) r = 3 / 2 * ds * (sin th) ^ 2 * cos (2 * ph) / r ^ 4 := by
  have hder : HasDerivAt (fun r ↦ ds * (sin th) ^ 2 * cos (2 * ph) / (2 * r ^ 3)) _ r :=
    (hasDerivAt_const _ (ds * (sin th) ^ 2 * cos (2 * ph))).fun_div (((hasDerivAt_id' _).fun_pow 3).const_mul 2) (by positivity)
  rw [hder.deriv]
  field_simp
  ring

/-- The Δ term of the potential contributes −ds·sin(th)·cos(th)·cos(2ph)/r⁴ to the polar field −(1/r)·∂V/∂th. -/
theorem polar_field_of_nonlinear_quadrupole_term (r ds th ph : ℝ) (hr : 0 < r) (hds : 0 < ds) (hth : 0 < th) (hph : 0 < ph) :
    (-deriv (fun th ↦ ds * (sin th) ^ 2 * cos (2 * ph) / (2 * r ^ 3)) th) / r = (-ds) * sin th * cos th * cos (2 * ph) / r ^ 4 := by
  have hder : HasDerivAt (fun th ↦ ds * (sin th) ^ 2 * cos (2 * ph) / (2 * r ^ 3)) _ th :=
    ((((hasDerivAt_id' _).sin.fun_pow 2).const_mul ds).mul_const (cos (2 * ph))).div_const (2 * r ^ 3)
  rw [hder.deriv]
  ring

/-- Off the z axis, where r·sin(th) ≠ 0, the Δ term of the potential contributes ds·sin(th)·sin(2ph)/r⁴ to the azimuthal field −(∂V/∂ph)/(r·sin(th)). -/
theorem azimuthal_field_of_nonlinear_quadrupole_term (r ds th ph : ℝ) (hr : 0 < r) (hds : 0 < ds) (hth : 0 < th) (hph : 0 < ph)
    (hne : r * sin th ≠ 0) :
    (-deriv (fun ph ↦ ds * (sin th) ^ 2 * cos (2 * ph) / (2 * r ^ 3)) ph) / (r * sin th) = ds * sin th * sin (2 * ph) / r ^ 4 := by
  have hder : HasDerivAt (fun ph ↦ ds * (sin th) ^ 2 * cos (2 * ph) / (2 * r ^ 3)) _ ph :=
    (((hasDerivAt_id' _).const_mul 2).cos.const_mul (ds * (sin th) ^ 2)).div_const (2 * r ^ 3)
  rw [hder.deriv]
  field_simp

end ElectricFieldOfADipoleAnd
